import Mathlib

/-!
# Height, pressure and energy of a gas-filled blister under a bending film

A blister of N ideal-gas molecules at temperature T lifts a thin, unstressed elastic film from a rigid base, with vacuum outside. The film bends as a Kirchhoff plate clamped at radius aa, with profile hh·(1 − r²/aa²)², where hh is the central height and r the distance from the axis. Ds is the film's bending stiffness, Ks its in-plane stiffness, Gs the adhesion energy per area, and Th = N·k_B·T.

Taken as given are the volume V = π·aa²·hh/3, the bending energy U = 32π·Ds·hh²/(3·aa²), the gas pressure Th/V and, up to a constant, the free energy U + π·Gs·aa² − Th·log V.

The height ha balances the forces at radius aa; aeq and heq are the equilibrium radius and height. If a reservoir instead holds the pressure at ps, Pp is the potential U − ps·V.
-/

open Real

namespace HeightPressureAndEnergyOfA

/-- At fixed radius aa and height ha = aa·√(3·Th/(64π·Ds)), the height times the derivative of the free energy with respect to the height vanishes. The equation is written with Th added to both sides. -/
theorem free_energy_stationary_in_height (aa Ds Gs Th ha : ℝ) (haa : 0 < aa) (hDs : 0 < Ds) (hGs : 0 < Gs) (hTh : 0 < Th)
    (eha : ha = aa * √(3 * Th / (64 * π * Ds))) :
    Th + ha * deriv (fun hh ↦ 32 * π * Ds * hh ^ 2 / (3 * aa ^ 2) + π * Gs * aa ^ 2 - Th * log (π * aa ^ 2 * hh / 3)) ha = Th := by
  subst eha
  have hder : HasDerivAt (fun hh ↦ 32 * π * Ds * hh ^ 2 / (3 * aa ^ 2) + π * Gs * aa ^ 2 - Th * log (π * aa ^ 2 * hh / 3)) _ (aa * √(3 * Th / (64 * π * Ds))) :=
    (((((hasDerivAt_id' _).fun_pow 2).const_mul (32 * π * Ds)).div_const (3 * aa ^ 2)).add_const (π * Gs * aa ^ 2)).fun_sub (((((hasDerivAt_id' _).const_mul (π * aa ^ 2)).div_const 3).log (by positivity)).const_mul Th)
  rw [hder.deriv]
  grind

/-- At the height ha = aa·√(3·Th/(64π·Ds)), the gas pressure Th/V = 3·Th/(π·aa²·ha) equals 64·Ds·ha/aa⁴, the pressure that bends the clamped plate to that height. -/
theorem gas_pressure_eq_plate_pressure (aa Ds Th ha : ℝ) (haa : 0 < aa) (hDs : 0 < Ds) (hTh : 0 < Th)
    (eha : ha = aa * √(3 * Th / (64 * π * Ds))) :
    3 * Th / (π * aa ^ 2 * ha) = 64 * Ds * ha / aa ^ 4 := by
  subst eha
  grind

/-- At the radius aeq = √(3·Th/(2π·Gs)) and the height heq = aeq²·√(Gs/(32·Ds)), the gas pressure equals 2·Gs/heq. -/
theorem equilibrium_pressure_eq_twice_adhesion_over_height (Ds Gs Th aeq heq : ℝ) (hDs : 0 < Ds) (hGs : 0 < Gs) (hTh : 0 < Th)
    (eaeq : aeq = √(3 * Th / (2 * π * Gs))) (eheq : heq = aeq ^ 2 * √(Gs / (32 * Ds))) :
    3 * Th / (π * aeq ^ 2 * heq) = 2 * Gs / heq := by
  subst eheq eaeq
  grind

/-- Under a constant pressure ps, with the central height ps·aa⁴/(64·Ds), the potential U − ps·V of film and load equals −π·ps²·aa⁶/(384·Ds). -/
theorem potential_at_constant_pressure (aa Ds ps Pp : ℝ) (haa : 0 < aa) (hDs : 0 < Ds) (hps : 0 < ps)
    (ePp : Pp = 32 * π * Ds * (ps * aa ^ 4 / (64 * Ds)) ^ 2 / (3 * aa ^ 2) - ps * π * aa ^ 2 * (ps * aa ^ 4 / (64 * Ds)) / 3) :
    Pp = (-π) * ps ^ 2 * aa ^ 6 / (384 * Ds) := by
  subst ePp
  field_simp
  ring

/-- Let ΔF = 32π·Ks·ha⁴/(105·aa²) be the film's stretching energy without radial displacement, at the height ha = aa·√(3·Th/(64π·Ds)). Then −2·ΔF/(6·Th), the expression for the first-order lower bound on the relative change in radius due to stretching, equals −Ks·ha²/(210·Ds). -/
theorem stretching_shift_bound_in_terms_of_height (aa Ds Th Ks ha : ℝ) (haa : 0 < aa) (hDs : 0 < Ds) (hTh : 0 < Th) (hKs : 0 < Ks)
    (eha : ha = aa * √(3 * Th / (64 * π * Ds))) :
    (-2) * (32 * π * Ks * ha ^ 4 / (105 * aa ^ 2)) / (6 * Th) = (-Ks) * ha ^ 2 / (210 * Ds) := by
  subst eha
  grind

end HeightPressureAndEnergyOfA
